import Mathlib

/-!
# Depth and doping from the capacitance of a mercury probe

A mercury dot and a concentric mercury ring form Schottky contacts on a uniformly doped n-type 4H-SiC epilayer. The depletion approximation holds with fully ionised donors and one-dimensional depletion under each contact; the depletion regions do not touch and stay inside the epilayer. The contacts are pure capacitances without series resistance.

qs is the elementary charge, es the permittivity, ns the donor density, as1 the dot area and as2 the ring area. ps is the zero-bias band bending, as a potential, the same under both contacts. vs is the reverse bias of the dot against the neutral layer; the ring is at zero bias against it. √(2 * es * (ps + vs) / (qs * ns)) is the depletion depth under the dot. c1s and c2s are the capacitances of dot and ring, cms is that of the two in series, and rs is the ratio c1s / c2s.
-/

open Real

namespace DepthAndDopingFromTheCapacitance

/-- For the dot alone on a uniformly doped layer, the profiling formula, with the dot capacitance and the derivative of its reciprocal with respect to the reverse bias, gives the donor density. -/
theorem profiling_formula_returns_uniform_doping (qs es ns as1 ps vs c1s : ℝ) (hqs : 0 < qs) (hes : 0 < es) (hns : 0 < ns)
    (has1 : 0 < as1) (hps : 0 < ps) (hvs : 0 < vs)
    (hne : qs * es * as1 ^ 2 * deriv (fun vs ↦ 1 / (es * as1 / √(2 * es * (ps + vs) / (qs * ns)))) vs ≠ 0)
    (ec1s : c1s = es * as1 / √(2 * es * (ps + vs) / (qs * ns))) :
    c1s / (qs * es * as1 ^ 2 * deriv (fun vs ↦ 1 / (es * as1 / √(2 * es * (ps + vs) / (qs * ns)))) vs) = ns := by
  subst ec1s
  have hder : HasDerivAt (fun vs ↦ 1 / (es * as1 / √(2 * es * (ps + vs) / (qs * ns)))) _ vs :=
    (hasDerivAt_const _ 1).fun_div ((hasDerivAt_const _ (es * as1)).fun_div (((((hasDerivAt_id' _).const_add ps).const_mul (2 * es)).div_const (qs * ns)).sqrt (by positivity)) (by positivity)) (by positivity)
  rw [hder.deriv]
  field_simp
  ring

/-- The depth calculated from the series capacitance of dot and ring with the dot area is the depletion depth under the dot times one plus the ratio of dot capacitance to ring capacitance. -/
theorem apparent_depth_eq_dot_depth_mul_one_add_ratio (qs es ns as1 as2 ps vs c1s c2s cms rs : ℝ) (hqs : 0 < qs) (hes : 0 < es) (hns : 0 < ns)
    (has1 : 0 < as1) (has2 : 0 < as2) (hps : 0 < ps) (hvs : 0 < vs)
    (ec1s : c1s = es * as1 / √(2 * es * (ps + vs) / (qs * ns)))
    (ec2s : c2s = es * as2 / √(2 * es * ps / (qs * ns)))
    (ecms : cms = c1s * c2s / (c1s + c2s)) (ers : rs = c1s / c2s) :
    es * as1 / cms = √(2 * es * (ps + vs) / (qs * ns)) * (1 + rs) := by
  subst ers ecms ec2s ec1s
  field_simp
  ring

end DepthAndDopingFromTheCapacitance
